import Mathlib

/-!
# Two-plane transport-of-intensity phase retrieval: prefactor and noise for two sites

A phase pattern with amplitudes +a and −a on two sites, 0 and 1, is retrieved from two images at defocus +z and −z. Light is coherent, propagation is scalar and paraxial, and the in-focus intensity at each site is 1. The wavelength is lam, the wavenumber k = 2π/lam, the spatial frequency f, and q = π·lam·z·f² is the defocus parameter. The transport-of-intensity equation is used with uniform intensity and a two-plane difference quotient.

The readings r1 and r2 are the intensities at site 0 for +z and −z; r3 and r4 are those at site 1 for +z and −z. The recovered amplitude is (r1 − r2 − r3 + r4)/(8q), and its unitary Fourier coefficient is √2 times that. Each reading has an independent error of standard deviation s, so variance is taken as s² times the sum of squared partial derivatives.
-/

open Real

namespace TwoPlaneTransportOfIntensityPhase

/-- The factor k/(4π²f²·2z), which converts the intensity difference of the two planes into the recovered phase, equals 1/(4π·lam·z·f²), that is 1/(4q). -/
theorem retrieval_prefactor_eq_inv_four_q (f lam z : ℝ) (hf : 0 < f) (hlam : 0 < lam) (hz : 0 < z) :
    2 * π / lam / (4 * π ^ 2 * f ^ 2 * 2 * z) = 1 / (4 * π * lam * z * f ^ 2) := by
  field_simp

/-- For the recovered amplitude, s² times the sum of its squared partial derivatives with respect to the four readings equals (s/(4q))². -/
theorem propagated_variance_of_recovered_amplitude (q s r1 r2 r3 r4 : ℝ) (hq : 0 < q) (hs : 0 < s) :
    s ^ 2 * ((deriv (fun r1 ↦ (r1 - r2 - r3 + r4) / (8 * q)) r1) ^ 2 + (deriv (fun r2 ↦ (r1 - r2 - r3 + r4) / (8 * q)) r2) ^ 2 + (deriv (fun r3 ↦ (r1 - r2 - r3 + r4) / (8 * q)) r3) ^ 2 + (deriv (fun r4 ↦ (r1 - r2 - r3 + r4) / (8 * q)) r4) ^ 2) = (s / (4 * q)) ^ 2 := by
  have hder1 : HasDerivAt (fun r1 ↦ (r1 - r2 - r3 + r4) / (8 * q)) _ r1 :=
    ((((hasDerivAt_id' _).sub_const r2).sub_const r3).add_const r4).div_const (8 * q)
  have hder2 : HasDerivAt (fun r2 ↦ (r1 - r2 - r3 + r4) / (8 * q)) _ r2 :=
    ((((hasDerivAt_id' _).const_sub r1).sub_const r3).add_const r4).div_const (8 * q)
  have hder3 : HasDerivAt (fun r3 ↦ (r1 - r2 - r3 + r4) / (8 * q)) _ r3 :=
    (((hasDerivAt_id' _).const_sub (r1 - r2)).add_const r4).div_const (8 * q)
  have hder4 : HasDerivAt (fun r4 ↦ (r1 - r2 - r3 + r4) / (8 * q)) _ r4 :=
    ((hasDerivAt_id' _).const_add (r1 - r2 - r3)).div_const (8 * q)
  rw [hder1.deriv, hder2.deriv, hder3.deriv, hder4.deriv]
  ring

/-- Twice the propagated variance of the recovered amplitude, which is the variance of its unitary Fourier coefficient, equals (s/(2√2·q))². -/
theorem propagated_variance_of_unitary_fourier_coefficient (q s r1 r2 r3 r4 : ℝ) (hq : 0 < q) (hs : 0 < s) :
    2 * s ^ 2 * ((deriv (fun r1 ↦ (r1 - r2 - r3 + r4) / (8 * q)) r1) ^ 2 + (deriv (fun r2 ↦ (r1 - r2 - r3 + r4) / (8 * q)) r2) ^ 2 + (deriv (fun r3 ↦ (r1 - r2 - r3 + r4) / (8 * q)) r3) ^ 2 + (deriv (fun r4 ↦ (r1 - r2 - r3 + r4) / (8 * q)) r4) ^ 2) = (s / (2 * √2 * q)) ^ 2 := by
  have hder1 : HasDerivAt (fun r1 ↦ (r1 - r2 - r3 + r4) / (8 * q)) _ r1 :=
    ((((hasDerivAt_id' _).sub_const r2).sub_const r3).add_const r4).div_const (8 * q)
  have hder2 : HasDerivAt (fun r2 ↦ (r1 - r2 - r3 + r4) / (8 * q)) _ r2 :=
    ((((hasDerivAt_id' _).const_sub r1).sub_const r3).add_const r4).div_const (8 * q)
  have hder3 : HasDerivAt (fun r3 ↦ (r1 - r2 - r3 + r4) / (8 * q)) _ r3 :=
    (((hasDerivAt_id' _).const_sub (r1 - r2)).add_const r4).div_const (8 * q)
  have hder4 : HasDerivAt (fun r4 ↦ (r1 - r2 - r3 + r4) / (8 * q)) _ r4 :=
    ((hasDerivAt_id' _).const_add (r1 - r2 - r3)).div_const (8 * q)
  rw [hder1.deriv, hder2.deriv, hder3.deriv, hder4.deriv]
  field_simp
  rw [Real.sq_sqrt (by positivity)]
  ring

end TwoPlaneTransportOfIntensityPhase
